import Mathlib

/-!
# Slope updates in the reinitialisation of a level set function

A planar SiO₂ front is described by a level set function φ, a length that increases from the oxide to the gas, on a uniform grid of spacing h. Reinitialisation drives the slope of φ towards 1 in explicit pseudo-time steps. With first-order upwind differences and positive slopes, a gas node uses the slope of the cell on its oxide side, and an oxide node that of the cell on its gas side.

u0, u1 and u2 are the values of φ/h before a step at three successive nodes, ordered from oxide to gas. They are counted from a common reference level low enough to make all three positive, which leaves the slopes u1 − u0 and u2 − u1 unchanged. lam is the pseudo-time step divided by h.
-/

open Real

namespace SlopeUpdatesInTheReinitialisationOf

/-- When the nodes of u1 and u2 are both updated by the gas-side rule, the new slope between them is (1 − lam) times their old slope plus lam times the old slope of the neighbouring cell on the oxide side. -/
theorem gas_side_slope_after_one_step (u0 u1 u2 lam : ℝ) (hu0 : 0 < u0) (hu1 : 0 < u1) (hu2 : 0 < u2) (hlam : 0 < lam) :
    u2 - lam * (u2 - u1 - 1) - (u1 - lam * (u1 - u0 - 1)) = (1 - lam) * (u2 - u1) + lam * (u1 - u0) := by
  ring

/-- When the nodes of u0 and u1 are both updated by the oxide-side rule, the new slope between them is (1 − lam) times their old slope plus lam times the old slope of the neighbouring cell on the gas side. -/
theorem oxide_side_slope_after_one_step (u0 u1 u2 lam : ℝ) (hu0 : 0 < u0) (hu1 : 0 < u1) (hu2 : 0 < u2) (hlam : 0 < lam) :
    u1 + lam * (u2 - u1 - 1) - (u0 + lam * (u1 - u0 - 1)) = (1 - lam) * (u1 - u0) + lam * (u2 - u1) := by
  ring

end SlopeUpdatesInTheReinitialisationOf
